import Mathlib

/-!
# Polarization of a quantum Hall sheet around a quasiparticle, and the Landau-level sum for graphene

A point quasiparticle of charge q lies in a gapped quantum Hall sheet inside a dielectric of permittivity es = ε₀κ. The sheet's polarizability is chs = χ (dipole moment per area χE), and r₀ = chs/(2·es). To lowest order in χ, the field at radius Rr is q/(4π·es·Rr²). At wave number k, a charge density σ produces the potential φ = σ/(2·es·k), which induces the charge density −χk²φ.

For graphene, χ is modelled by summing squared matrix elements over transition energies between free Dirac Landau levels ±W√m, where W is the first level's energy. The transitions −m → m+1 and −(m+1) → m each have energy W(√(m+1) + √m) and squared cyclotron-coordinate matrix element ℓ²(√(m+1) − √m)²/8, with ℓ the magnetic length. These expressions are premises. The variable x stands for m, taken as any positive real.
-/

open Real

namespace PolarizationOfAQuantumHallSheet

/-- To lowest order in χ, the fraction of the charge q that the polarization carries out across a circle of radius Rr, namely 2π·Rr·χ times the Coulomb field per unit charge, equals r₀/Rr. -/
theorem displaced_charge_fraction_eq_r0_div_radius (Rr chs es : ℝ) (hRr : 0 < Rr) (hchs : 0 < chs) (hes : 0 < es) :
    2 * π * Rr * chs / (4 * π * es * Rr ^ 2) = chs / (2 * es) / Rr := by
  field_simp
  ring

/-- The charge distribution σ(k)/q = 1/(1 + r₀k) satisfies the self-consistency equation σ = q − χk²φ with φ = σ/(2·es·k). -/
theorem screened_charge_solves_self_consistency (k chs es : ℝ) (hk : 0 < k) (hchs : 0 < chs) (hes : 0 < es) :
    1 - chs * k ^ 2 * (1 / (1 + chs * k / (2 * es))) / (2 * es * k) = 1 / (1 + chs * k / (2 * es)) := by
  field_simp
  ring

/-- For the two transitions −x → x+1 and −(x+1) → x with x > 0, the squared matrix elements divided by the transition energy add up to (√(x+1) − √x)³/4, in units of ℓ²/W. -/
theorem landau_transition_pair_contribution (x : ℝ) (hx : 0 < x) :
    2 * ((√(x + 1) - √x) ^ 2 / 8) / (√(x + 1) + √x) = (√(x + 1) - √x) ^ 3 / 4 := by
  grind

/-- For x > 0, the term (√(x+1) − √x)³ of the Landau-level sum equals the telescoping difference 4[(x+1)^(3/2) − x^(3/2)] minus 3(√(x+1) + √x). -/
theorem level_sum_term_splits_into_telescoping_part_and_roots (x : ℝ) (hx : 0 < x) :
    (√(x + 1) - √x) ^ 3 = 4 * ((√(x + 1)) ^ 3 - (√x) ^ 3) - 3 * (√(x + 1) + √x) := by
  grind

end PolarizationOfAQuantumHallSheet
